import Mathlib

/-!
# Exposure time for narrowing a one-ended pore by atomic layer deposition

A cylindrical pore, open at one end, is narrowed cycle by cycle by atomic layer deposition. The reactant moves by Knudsen diffusion with diffuse wall reflection and is taken up irreversibly. With a sharp uptake front and constant pore length, uptake and growth per cycle, the exposure time summed over all cycles is approximately proportional to 1/b − 1/a, where a is the starting radius and b the final radius.

For a single dose, r is the current pore radius, X the pore length, w the mean molecular speed, cc the reactant's number density at the mouth, qq the number of molecules taken up per unit wall area and cycle, and ss the sticking probability on bare wall. The length ℓ = 2r/√(3·ss) is the scale on which diffusion along the pore competes with uptake at the wall.
-/

open Real

namespace ExposureTimeForNarrowingAOne

/-- For the factor f(b) = 1/b − 1/a of the summed exposure time, the derivative with respect to the final radius b, multiplied by b/f(b), equals −a/(a − b). This is the slope of ln f against ln b when b is smaller than a. -/
theorem log_log_slope_of_exposure_factor_in_final_radius (a b : ℝ) (ha : 0 < a) (hb : 0 < b) (hne : 1 / b - 1 / a ≠ 0) (hne1 : a - b ≠ 0) :
    deriv (fun b ↦ 1 / b - 1 / a) b * b / (1 / b - 1 / a) = (-a) / (a - b) := by
  have hder : HasDerivAt (fun b ↦ 1 / b - 1 / a) _ b :=
    ((hasDerivAt_const _ 1).fun_div (hasDerivAt_id' _) (by positivity)).sub_const (1 / a)
  rw [hder.deriv]
  field_simp
  ring

/-- The time 4·qq/(ss·w·cc) multiplied by X²/(2ℓ²), with ℓ = 2r/√(3·ss), equals the sharp-front dose time 3·qq·X²/(2·r²·w·cc), which does not contain the sticking probability. -/
theorem sticking_probability_cancels_in_sharp_front_dose (r w cc qq X ss : ℝ) (hr : 0 < r) (hw : 0 < w) (hcc : 0 < cc) (hqq : 0 < qq) (hX : 0 < X)
    (hss : 0 < ss) :
    4 * qq / (ss * w * cc) * X ^ 2 / (2 * (2 * r / √(3 * ss)) ^ 2) = 3 * qq * X ^ 2 / (2 * r ^ 2 * w * cc) := by
  field_simp
  rw [Real.sq_sqrt (by positivity)]
  ring

end ExposureTimeForNarrowingAOne
